import Mathlib

/-!
# Capacitance of an oxide–semiconductor stack in inversion

A gate, lossless oxide and p-type semiconductor with an electron inversion sheet respond linearly at angular frequency ω. Charges, capacitances and conductances are per unit area. Holes follow instantly (depletion approximation). The sheet has Boltzmann occupation, capacitance C_inv and a frequency-independent supply conductance G_m.

Symbols: ps is the band bending, es the semiconductor's absolute permittivity, qq the elementary charge, na the acceptor density, vt the thermal voltage kT/qq, nn the bulk electron density, aa the sheet's effective thickness. The electron Fermi level lies qq·uu below the bulk one. co and cd are the oxide and depletion capacitances, cs their sum, chs the high-frequency capacitance. Further, pp = cs/co, rr = C_inv/co and x = ω·C_inv/G_m. The stack's capacitance C obeys C/co = 1 − Re(1/z), with z = pp + rr/(1+ix); capX is C/co.
-/

open Real

namespace CapacitanceOfAnOxideSemiconductorStack

/-- With depletion width W = √(2·es·ps/(qq·na)), the derivative of the depletion charge magnitude qq·na·W with respect to the band bending is es/W. -/
theorem depletion_capacitance_eq_permittivity_div_width (ps es qq na : ℝ) (hps : 0 < ps) (hes : 0 < es) (hqq : 0 < qq) (hna : 0 < na) :
    deriv (fun ps ↦ qq * na * √(2 * es * ps / (qq * na))) ps = es / √(2 * es * ps / (qq * na)) := by
  have hder : HasDerivAt (fun ps ↦ qq * na * √(2 * es * ps / (qq * na))) _ ps :=
    ((((hasDerivAt_id' _).const_mul (2 * es)).div_const (qq * na)).sqrt (by positivity)).const_mul (qq * na)
  rw [hder.deriv]
  field_simp

/-- At fixed electron Fermi level, the derivative of the inversion charge magnitude qq·nn·aa·exp((ps − uu)/vt) with respect to the band bending equals that magnitude divided by the thermal voltage. -/
theorem inversion_capacitance_eq_charge_div_thermal_voltage (vt nn uu ps qq aa : ℝ) (hvt : 0 < vt) (hnn : 0 < nn) (huu : 0 < uu) (hps : 0 < ps)
    (hqq : 0 < qq) (haa : 0 < aa) :
    deriv (fun ps ↦ qq * nn * aa * exp ((ps - uu) / vt)) ps = qq * nn * aa * exp ((ps - uu) / vt) / vt := by
  have hder : HasDerivAt (fun ps ↦ qq * nn * aa * exp ((ps - uu) / vt)) _ ps :=
    (((hasDerivAt_id' _).sub_const uu).div_const vt).exp.const_mul (qq * nn * aa)
  rw [hder.deriv]
  ring

/-- The normalized capacitance 1 − Re(1/z), written out with the real and imaginary parts of z, equals 1 − (pp + rr + pp·x²)/((pp + rr)² + (pp·x)²). -/
theorem normalized_capacitance_closed_form (x pp rr capX : ℝ) (hx : 0 < x) (hpp : 0 < pp) (hrr : 0 < rr)
    (ecapX : capX = 1 - (pp + rr + pp * x ^ 2) / ((pp + rr) ^ 2 + (pp * x) ^ 2)) :
    1 - (pp + rr / (1 + x ^ 2)) / ((pp + rr / (1 + x ^ 2)) ^ 2 + (x * rr / (1 + x ^ 2)) ^ 2) = capX := by
  subst ecapX
  field_simp
  ring

/-- The negative logarithmic frequency derivative of the normalized capacitance, −x·d(C/co)/dx, equals 2·pp·rr·(pp + rr)·x²/((pp + rr)² + (pp·x)²)². -/
theorem normalized_capacitance_log_frequency_slope (x pp rr : ℝ) (hx : 0 < x) (hpp : 0 < pp) (hrr : 0 < rr) :
    (-x) * deriv (fun x ↦ 1 - (pp + rr + pp * x ^ 2) / ((pp + rr) ^ 2 + (pp * x) ^ 2)) x = 2 * pp * rr * (pp + rr) * x ^ 2 / ((pp + rr) ^ 2 + (pp * x) ^ 2) ^ 2 := by
  have hder : HasDerivAt (fun x ↦ 1 - (pp + rr + pp * x ^ 2) / ((pp + rr) ^ 2 + (pp * x) ^ 2)) _ x :=
    (((((hasDerivAt_id' _).fun_pow 2).const_mul pp).const_add (pp + rr)).fun_div ((((hasDerivAt_id' _).const_mul pp).fun_pow 2).const_add ((pp + rr) ^ 2)) (by positivity)).const_sub 1
  rw [hder.deriv]
  ring

/-- The high-frequency capacitance, that of the oxide and depletion layer in series, plus the step co²/(co + cd) equals the oxide capacitance. -/
theorem high_frequency_capacitance_add_step_eq_oxide_capacitance (co cd cs chs : ℝ) (hco : 0 < co) (hcd : 0 < cd) (ecs : cs = co + cd)
    (echs : chs = co * cd / cs) :
    chs + co ^ 2 / cs = co := by
  subst echs ecs
  field_simp
  ring

end CapacitanceOfAnOxideSemiconductorStack
